import Mathlib

/-!
# Vaporisation of a metal halide film: derivatives of vapour pressure, threshold temperature and flux

A pure condensed metal halide on an inert support vaporises into one molecular species, an ideal gas at the film's temperature Tx. The standard molar enthalpy Hx and entropy Sx of vaporisation are constant. Rx is the gas constant and p0x the standard pressure. The vapour pressure is p_eq = p0x·exp(Sx/Rx − Hx/(Rx·Tx)). px is the halide partial pressure or, in the threshold temperature T* = Hx/(Sx − Rx·ln(px/p0x)), the vapour pressure required for removal. Δμ is the chemical potential of the gas minus that of the film. The net flux leaving the film has the Hertz–Knudsen form, with condensation coefficient ax, halide back pressure pbx, molecular mass mx and Boltzmann constant kx. Trx is the reference temperature for Hx and Sx when a constant heat capacity difference ΔCp (gas minus film) is allowed. All variables in the theorems are positive.
-/

open Real

namespace VaporisationOfAMetalHalideFilm

/-- The derivative of the logarithm of the vapour pressure p_eq with respect to temperature is Hx/(Rx·Tx²). -/
theorem clausius_clapeyron_for_ideal_vapour (Hx Sx Rx Tx p0x : ℝ) (hHx : 0 < Hx) (hSx : 0 < Sx) (hRx : 0 < Rx) (hTx : 0 < Tx)
    (hp0x : 0 < p0x) :
    deriv (fun Tx ↦ log (p0x * exp (Sx / Rx - Hx / (Rx * Tx)))) Tx = Hx / (Rx * Tx ^ 2) := by
  have hder : HasDerivAt (fun Tx ↦ log (p0x * exp (Sx / Rx - Hx / (Rx * Tx)))) _ Tx :=
    ((((hasDerivAt_const _ Hx).fun_div ((hasDerivAt_id' _).const_mul Rx) (by positivity)).const_sub (Sx / Rx)).exp.const_mul p0x).log (by positivity)
  rw [hder.deriv]
  field_simp
  ring

/-- At fixed partial pressure px, minus the temperature derivative of Δμ = Hx − Tx·Sx + Rx·Tx·ln(px/p0x) equals Sx − Rx·ln(px/p0x), the entropy of vaporisation into a vapour at that pressure. -/
theorem neg_temperature_deriv_of_chemical_potential_difference (Hx Sx Rx Tx px p0x : ℝ) (hHx : 0 < Hx) (hSx : 0 < Sx) (hRx : 0 < Rx) (hTx : 0 < Tx)
    (hpx : 0 < px) (hp0x : 0 < p0x) :
    -deriv (fun Tx ↦ Hx - Tx * Sx + Rx * Tx * log (px / p0x)) Tx = Sx - Rx * log (px / p0x) := by
  have hder : HasDerivAt (fun Tx ↦ Hx - Tx * Sx + Rx * Tx * log (px / p0x)) _ Tx :=
    (((hasDerivAt_id' _).mul_const Sx).const_sub Hx).fun_add (((hasDerivAt_id' _).const_mul Rx).mul_const (log (px / p0x)))
  rw [hder.deriv]
  ring

/-- Where the denominator of T* is nonzero, the required pressure px times the derivative of T* with respect to px equals Rx·(T*)²/Hx. -/
theorem threshold_temperature_deriv_wrt_log_pressure (Hx Sx Rx px p0x : ℝ) (hHx : 0 < Hx) (hSx : 0 < Sx) (hRx : 0 < Rx) (hpx : 0 < px)
    (hp0x : 0 < p0x) (hne : Sx - Rx * log (px / p0x) ≠ 0) :
    px * deriv (fun px ↦ Hx / (Sx - Rx * log (px / p0x))) px = Rx * (Hx / (Sx - Rx * log (px / p0x))) ^ 2 / Hx := by
  have hder : HasDerivAt (fun px ↦ Hx / (Sx - Rx * log (px / p0x))) _ px :=
    (hasDerivAt_const _ Hx).fun_div (((((hasDerivAt_id' _).div_const p0x).log (by positivity)).const_mul Rx).const_sub Sx) hne
  rw [hder.deriv]
  field_simp
  ring

/-- At fixed back pressure and condensation coefficient, the net flux ax·(p_eq − pbx)/√(2π·mx·kx·Tx) has the temperature derivative ax/(Tx·√(2π·mx·kx·Tx)) times [(Hx/(Rx·Tx) − 1/2)·p_eq + pbx/2]. -/
theorem hertz_knudsen_flux_deriv_wrt_temperature (Hx Sx Rx Tx p0x pbx mx kx ax : ℝ) (hHx : 0 < Hx) (hSx : 0 < Sx) (hRx : 0 < Rx)
    (hTx : 0 < Tx) (hp0x : 0 < p0x) (hpbx : 0 < pbx) (hmx : 0 < mx) (hkx : 0 < kx)
    (hax : 0 < ax) :
    deriv (fun Tx ↦ ax * (p0x * exp (Sx / Rx - Hx / (Rx * Tx)) - pbx) / √(2 * π * mx * kx * Tx)) Tx = ax / (Tx * √(2 * π * mx * kx * Tx)) * ((Hx / (Rx * Tx) - 1 / 2) * p0x * exp (Sx / Rx - Hx / (Rx * Tx)) + pbx / 2) := by
  have hder : HasDerivAt (fun Tx ↦ ax * (p0x * exp (Sx / Rx - Hx / (Rx * Tx)) - pbx) / √(2 * π * mx * kx * Tx)) _ Tx :=
    ((((((hasDerivAt_const _ Hx).fun_div ((hasDerivAt_id' _).const_mul Rx) (by positivity)).const_sub (Sx / Rx)).exp.const_mul p0x).sub_const pbx).const_mul ax).fun_div (((hasDerivAt_id' _).const_mul (2 * π * mx * kx)).sqrt (by positivity)) (by positivity)
  rw [hder.deriv]
  field_simp
  rw [Real.sq_sqrt (by positivity)]
  ring

/-- At fixed enthalpy and required pressure, the derivative of T* with respect to the standard entropy of vaporisation Sx is −T*/(Sx − Rx·ln(px/p0x)), provided this denominator is nonzero. -/
theorem threshold_temperature_deriv_wrt_entropy (Hx Sx Rx px p0x : ℝ) (hHx : 0 < Hx) (hSx : 0 < Sx) (hRx : 0 < Rx) (hpx : 0 < px)
    (hp0x : 0 < p0x) (hne : Sx - Rx * log (px / p0x) ≠ 0) :
    deriv (fun Sx ↦ Hx / (Sx - Rx * log (px / p0x))) Sx = (-(Hx / (Sx - Rx * log (px / p0x)))) / (Sx - Rx * log (px / p0x)) := by
  have hder : HasDerivAt (fun Sx ↦ Hx / (Sx - Rx * log (px / p0x))) _ Sx :=
    (hasDerivAt_const _ Hx).fun_div ((hasDerivAt_id' _).sub_const (Rx * log (px / p0x))) hne
  rw [hder.deriv]
  field_simp
  ring

/-- The factor Tx − Trx − Tx·ln(Tx/Trx), which multiplies ΔCp in the heat capacity correction to Δμ, has the temperature derivative −ln(Tx/Trx). -/
theorem heat_capacity_correction_factor_deriv_wrt_temperature (Tx Trx : ℝ) (hTx : 0 < Tx) (hTrx : 0 < Trx) :
    deriv (fun Tx ↦ Tx - Trx - Tx * log (Tx / Trx)) Tx = -log (Tx / Trx) := by
  have hder : HasDerivAt (fun Tx ↦ Tx - Trx - Tx * log (Tx / Trx)) _ Tx :=
    ((hasDerivAt_id' _).sub_const Trx).fun_sub ((hasDerivAt_id' _).fun_mul (((hasDerivAt_id' _).div_const Trx).log (by positivity)))
  rw [hder.deriv]
  field_simp
  ring

end VaporisationOfAMetalHalideFilm
